import Mathlib

/-!
# Sisyphus cooling in lin⊥lin molasses: friction, diffusion and temperature

An atom (mass Ms = M, J = 1/2 → 3/2 transition, decay rate Gs = Γ) moves slowly through counterpropagating, orthogonally linearly polarised, red-detuned waves of wave number kk = k. Premises: low saturation, classical motion, force and diffusion averaged uniformly over a period. Here ds = |δ| is the detuning's magnitude, ss = s₀ one wave's saturation parameter, hb = ħ, x the position along the beams, vs = v the velocity along them, and th = θ = 2kx. The ground sublevels g± have light-shift potentials U± = −U₀ ± (U₀/2)cos θ, with depth Us = U₀ = 2ħ|δ|s₀/3. Optical pumping relaxes their population difference w (g₊ minus g₋) at rate γ = 2Γs₀/9. The reduced velocity is u = 2kv/γ = v/v_c, with v_c = Γs₀/(9k). The friction coefficient is α = 3ħk²|δ|/Γ.
-/

open Real

namespace SisyphusCoolingInLinLinMolasses

/-- The gradient force −dU₊/dx of the potential U₊ = −U₀ + (U₀/2)cos 2kx equals kU₀ sin 2kx. -/
theorem gradient_force_of_light_shift (x kk Us : ℝ) (hkk : 0 < kk) (hUs : 0 < Us) :
    -deriv (fun x ↦ (-Us) + Us * cos (2 * kk * x) / 2) x = kk * Us * sin (2 * kk * x) := by
  have hder : HasDerivAt (fun x ↦ (-Us) + Us * cos (2 * kk * x) / 2) _ x :=
    ((((hasDerivAt_id' _).const_mul (2 * kk)).cos.const_mul Us).div_const 2).const_add (-Us)
  rw [hder.deriv]
  ring

/-- For u > 0, the population difference w = −(cos θ + u sin θ)/(1 + u²) satisfies the pumping equation on a uniform trajectory, u dw/dθ + w = −cos θ. -/
theorem periodic_population_difference_solves_pumping_equation (th u : ℝ) (hu : 0 < u) :
    u * deriv (fun th ↦ (-(cos th + u * sin th)) / (1 + u ^ 2)) th - (cos th + u * sin th) / (1 + u ^ 2) = -cos th := by
  have hder : HasDerivAt (fun th ↦ (-(cos th + u * sin th)) / (1 + u ^ 2)) _ th :=
    ((hasDerivAt_id' _).cos.fun_add ((hasDerivAt_id' _).sin.const_mul u)).fun_neg.div_const (1 + u ^ 2)
  rw [hder.deriv]
  field_simp
  ring

/-- For v > 0, inserting the expressions for U₀ and u into the averaged force −kU₀u/[2(1 + u²)] gives −αv/(1 + v²/v_c²). -/
theorem mean_force_in_terms_of_friction_coefficient (Gs ds ss kk hb vs : ℝ) (hGs : 0 < Gs) (hds : 0 < ds) (hss : 0 < ss) (hkk : 0 < kk)
    (hhb : 0 < hb) (hvs : 0 < vs) :
    (-kk) * (2 * hb * ds * ss / 3) * (2 * kk * vs / (2 * Gs * ss / 9)) / (2 * (1 + (2 * kk * vs / (2 * Gs * ss / 9)) ^ 2)) = (-(3 * hb * kk ^ 2 * ds / Gs)) * vs / (1 + vs ^ 2 / (Gs * ss / (9 * kk)) ^ 2) := by
  field_simp
  ring

/-- The friction coefficient times v_c² equals a quarter of the pumping rate times the potential depth: αv_c² = γU₀/4. -/
theorem friction_times_vc_sq_eq_quarter_pumping_rate_times_depth (Gs ds ss kk hb : ℝ) (hGs : 0 < Gs) (hds : 0 < ds) (hss : 0 < ss) (hkk : 0 < kk)
    (hhb : 0 < hb) :
    3 * hb * kk ^ 2 * ds / Gs * (Gs * ss / (9 * kk)) ^ 2 = 2 * Gs * ss / 9 * (2 * hb * ds * ss / 3) / 4 := by
  field_simp
  ring

/-- For u > 0, the two terms of the gradient-force diffusion coefficient in units of αU₀, 1/[2(1 + u²)] − (1 + 5u²)/[8(1 + u²)³], combine to (3 + 3u² + 4u⁴)/[8(1 + u²)³]. -/
theorem gradient_diffusion_terms_combined (u : ℝ) (hu : 0 < u) :
    1 / (2 * (1 + u ^ 2)) - (1 + 5 * u ^ 2) / (8 * (1 + u ^ 2) ^ 3) = (3 + 3 * u ^ 2 + 4 * u ^ 4) / (8 * (1 + u ^ 2) ^ 3) := by
  field_simp
  ring

/-- Inserting the expressions for U₀ and γ into the gradient-force diffusion coefficient at rest, (3/8)k²U₀²/γ, gives (3/4)ħ²k²s₀δ²/Γ. -/
theorem gradient_diffusion_at_rest_in_light_parameters (Gs ds ss kk hb : ℝ) (hGs : 0 < Gs) (hds : 0 < ds) (hss : 0 < ss) (hkk : 0 < kk)
    (hhb : 0 < hb) :
    3 / 8 * kk ^ 2 * (2 * hb * ds * ss / 3) ^ 2 / (2 * Gs * ss / 9) = 3 / 4 * hb ^ 2 * kk ^ 2 * ss * ds ^ 2 / Gs := by
  field_simp
  ring

/-- The diffusion coefficient at rest, the gradient part (3/4)ħ²k²s₀δ²/Γ plus the recoil part (37/90)ħ²k²Γs₀, divided by α equals (ħ|δ|s₀/4)[1 + (74/135)Γ²/δ²]. This ratio is the thermal energy k_BT of the spatially averaged model. -/
theorem thermal_energy_as_diffusion_over_friction (Gs ds ss kk hb : ℝ) (hGs : 0 < Gs) (hds : 0 < ds) (hss : 0 < ss) (hkk : 0 < kk)
    (hhb : 0 < hb) :
    (3 / 4 * hb ^ 2 * kk ^ 2 * ss * ds ^ 2 / Gs + 37 / 90 * hb ^ 2 * kk ^ 2 * Gs * ss) / (3 * hb * kk ^ 2 * ds / Gs) = hb * ds * ss / 4 * (1 + 74 * Gs ^ 2 / (135 * ds ^ 2)) := by
  field_simp
  ring

/-- The ratio ε = α/(Mγ) of the pumping time 1/γ to the damping time M/α equals 27ω_r|δ|/(Γ²s₀), where ω_r = ħk²/(2M) is the recoil frequency. -/
theorem pumping_to_damping_time_ratio (Gs ds ss kk hb Ms : ℝ) (hGs : 0 < Gs) (hds : 0 < ds) (hss : 0 < ss) (hkk : 0 < kk)
    (hhb : 0 < hb) (hMs : 0 < Ms) :
    3 * hb * kk ^ 2 * ds / Gs / (Ms * 2 * Gs * ss / 9) = 27 * (hb * kk ^ 2 / (2 * Ms)) * ds / (Gs ^ 2 * ss) := by
  ring

/-- Twice the recoil energy ħω_r = ħ²k²/(2M), divided by the large-detuning thermal energy ħ|δ|s₀/4, equals (8/27)εΓ²/δ², where ε = 27ω_r|δ|/(Γ²s₀). -/
theorem recoil_to_large_detuning_thermal_energy_ratio (Gs ds ss kk hb Ms : ℝ) (hGs : 0 < Gs) (hds : 0 < ds) (hss : 0 < ss) (hkk : 0 < kk)
    (hhb : 0 < hb) (hMs : 0 < Ms) :
    2 * hb * (hb * kk ^ 2 / (2 * Ms)) / (hb * ds * ss / 4) = 8 / 27 * (27 * (hb * kk ^ 2 / (2 * Ms)) * ds / (Gs ^ 2 * ss)) * Gs ^ 2 / ds ^ 2 := by
  field_simp
  ring

end SisyphusCoolingInLinLinMolasses
